import Mathlib

/-!
# Landau free energy of a first-order ferroelectric

A uniform ferroelectric with one polarisation component P has the free energy density f₀(P) = (a/2)P² + (b/4)P⁴ + (c/6)P⁶, with b < 0 and c > 0. The coefficient a is linear in the temperature T. At the transition temperature T_c, the unpolarised and the polarised minimum have equal energy.

In the theorems, asym is a, bsym is b, cv is c and bm is −b. pp is a value of the polarisation P, and q is a nonzero polarisation at which df₀/dP = 0. sv is the constant 2q² + 3b/(2c), taken as positive. av is the derivative da/dT, and dl is T_c − T, the distance below the transition. The value of a at T_c is 3·bm²/(16·cv).
-/

open Real

namespace LandauFreeEnergyOfAFirst

/-- The free energy density at polarisation pp minus that at the stationary polarisation q equals (cv/6)(pp² − q²)²(pp² + sv). -/
theorem free_energy_difference_factorises (pp q sv cv bsym asym : ℝ) (hpp : 0 < pp) (hq : 0 < q) (hsv : 0 < sv) (hcv : 0 < cv)
    (ebsym : bsym = 2 * cv * (sv - 2 * q ^ 2) / 3)
    (easym : asym = (-bsym) * q ^ 2 - cv * q ^ 4) :
    asym * (pp ^ 2 - q ^ 2) / 2 + bsym * (pp ^ 4 - q ^ 4) / 4 + cv * (pp ^ 6 - q ^ 6) / 6 = cv / 6 * (pp ^ 2 - q ^ 2) ^ 2 * (pp ^ 2 + sv) := by
  subst easym ebsym
  ring

/-- For a = 3·bm²/(16·cv) and P² = 3·bm/(4·cv), the quadratic and sixth-order terms of the free energy density exactly offset the negative quartic term. The polarised state therefore has the same free energy density as the unpolarised one. -/
theorem polarised_state_has_zero_energy_at_transition (cv bm : ℝ) (hcv : 0 < cv) (hbm : 0 < bm) :
    3 * bm ^ 2 / (16 * cv) * (3 * bm / (4 * cv)) / 2 + cv * (3 * bm / (4 * cv)) ^ 3 / 6 = bm * (3 * bm / (4 * cv)) ^ 2 / 4 := by
  field_simp
  ring

/-- At a distance dl below the transition temperature, where a = 3·bm²/(16·cv) − av·dl, the discriminant b² − 4ac equals bm²/4 + 4·cv·av·dl. -/
theorem discriminant_below_transition (cv bm av dl : ℝ) (hcv : 0 < cv) (hbm : 0 < bm) (hav : 0 < av) (hdl : 0 < dl) :
    bm ^ 2 - 4 * cv * (3 * bm ^ 2 / (16 * cv) - av * dl) = bm ^ 2 / 4 + 4 * cv * av * dl := by
  field_simp
  ring

end LandauFreeEnergyOfAFirst
